import Mathlib

/-!
# Derivatives of the transfer-matrix eigenvalue for a row of partly dissociated water

Water on ZnO is modelled as independent long rows in thermal equilibrium at temperature T. Each molecule is intact or dissociated. A dissociated molecule contributes the energy D, an unlike neighbour pair the energy w, and a like pair zero. The variables are y = D/(2k_BT) and g = exp(−w/(k_BT)), with k_B the Boltzmann constant; both are taken positive. The transfer matrix has diagonal entries exp(y) and exp(−y) and off-diagonal entries g. Its larger eigenvalue is λ₊ = cosh y + r, where r = √(sinh² y + g²). For an infinitely long row, the logarithm of the partition function per molecule is −y + ln λ₊. The dissociated fraction is then (1 − ∂ln λ₊/∂y)/2, and the mean fraction of unlike neighbour pairs is g ∂ln λ₊/∂g. The theorems evaluate these two derivatives.
-/

open Real

namespace DerivativesOfTheTransferMatrixEigenvalue

/-- At fixed g, the derivative of ln λ₊ with respect to y = D/(2k_BT) equals sinh y / √(sinh² y + g²). -/
theorem deriv_log_larger_eigenvalue_wrt_dissociation_parameter (y g : ℝ) (hy : 0 < y) (hg : 0 < g) :
    deriv (fun y ↦ log (cosh y + √((sinh y) ^ 2 + g ^ 2))) y = sinh y / √((sinh y) ^ 2 + g ^ 2) := by
  have hder : HasDerivAt (fun y ↦ log (cosh y + √((sinh y) ^ 2 + g ^ 2))) _ y :=
    ((hasDerivAt_id' _).cosh.fun_add ((((hasDerivAt_id' _).sinh.fun_pow 2).add_const (g ^ 2)).sqrt (by positivity))).log (by positivity)
  rw [hder.deriv]
  field_simp
  ring

/-- At fixed y, the Boltzmann factor g of an unlike pair times the derivative of ln λ₊ with respect to g equals g²/(r λ₊), where r = √(sinh² y + g²). -/
theorem pair_factor_mul_deriv_log_larger_eigenvalue (y g : ℝ) (hy : 0 < y) (hg : 0 < g) :
    g * deriv (fun g ↦ log (cosh y + √((sinh y) ^ 2 + g ^ 2))) g = g ^ 2 / (√((sinh y) ^ 2 + g ^ 2) * (cosh y + √((sinh y) ^ 2 + g ^ 2))) := by
  have hder : HasDerivAt (fun g ↦ log (cosh y + √((sinh y) ^ 2 + g ^ 2))) _ g :=
    (((((hasDerivAt_id' _).fun_pow 2).const_add ((sinh y) ^ 2)).sqrt (by positivity)).const_add (cosh y)).log (by positivity)
  rw [hder.deriv]
  field_simp
  ring

end DerivativesOfTheTransferMatrixEigenvalue
